import Mathlib

/-!
# Two equivalent centres with overlapping orbitals: energy levels and the H₂⁺ overlap

Two normalised, linearly independent orbitals φa and φb are exchanged by a symmetry of the Hamiltonian Ĥ. Their overlap sv = ⟨φa|φb⟩ and the matrix elements av = ⟨φa|Ĥ|φa⟩ = ⟨φb|Ĥ|φb⟩ and bv = ⟨φa|Ĥ|φb⟩ are real. With Hamiltonian matrix H and overlap matrix S, the problem Hc = ESc has the symmetric and antisymmetric levels E± = (av ± bv)/(1 ± sv), taken as given here. lam is a real constant added to Ĥ.

For H₂⁺ with a hydrogen 1s orbital on each fixed proton, Rs is the proton distance in bohr. In prolate spheroidal coordinates the overlap is (Rs³/2)(F₂ − F₀/3), where Fₙ = ∫₁^∞ ξⁿ exp(−Rs·ξ) dξ, so that Fₙ₊₁ = −dFₙ/dRs. The theorems use the closed forms F₀ = exp(−Rs)/Rs and F₂ = (2 + 2Rs + Rs²)exp(−Rs)/Rs³.
-/

open Real

namespace TwoEquivalentCentresWithOverlappingOrbitals

/-- For positive overlap sv ≠ 1, the levels E₊ and E₋ add up to 2(av − sv·bv)/(1 − sv²), the expression for the trace of S⁻¹H. -/
theorem sum_of_two_levels (sv av bv : ℝ) (hsv : 0 < sv) (hne : 1 - sv ≠ 0) (hne1 : 1 - sv ^ 2 ≠ 0) :
    (av + bv) / (1 + sv) + (av - bv) / (1 - sv) = 2 * (av - sv * bv) / (1 - sv ^ 2) := by
  field_simp
  ring

/-- For positive overlap, replacing av by av + lam and bv by bv + lam·sv shifts the symmetric level E₊ by lam. -/
theorem symmetric_level_shifts_with_energy_zero (sv av bv lam : ℝ) (hsv : 0 < sv) :
    (av + lam + bv + lam * sv) / (1 + sv) = (av + bv) / (1 + sv) + lam := by
  field_simp
  ring

/-- For positive overlap, the symmetric level E₊ minus the diagonal element av equals (bv − sv·av)/(1 + sv). -/
theorem symmetric_level_offset_from_diagonal_element (sv av bv : ℝ) (hsv : 0 < sv) :
    (av + bv) / (1 + sv) - av = (bv - sv * av) / (1 + sv) := by
  field_simp
  ring

/-- For positive overlap sv ≠ 1, the antisymmetric level E₋ minus the diagonal element av equals −(bv − sv·av)/(1 − sv). -/
theorem antisymmetric_level_offset_from_diagonal_element (sv av bv : ℝ) (hsv : 0 < sv) (hne : 1 - sv ≠ 0) :
    (av - bv) / (1 - sv) - av = (-(bv - sv * av)) / (1 - sv) := by
  field_simp
  ring

/-- At positive proton distance Rs, minus the derivative of F₀ = exp(−Rs)/Rs with respect to Rs is (1 + Rs)exp(−Rs)/Rs², the closed form of F₁. -/
theorem neg_deriv_f0_eq_f1_closed_form (Rs : ℝ) (hRs : 0 < Rs) :
    -deriv (fun Rs ↦ exp (-Rs) / Rs) Rs = (1 + Rs) * exp (-Rs) / Rs ^ 2 := by
  have hder : HasDerivAt (fun Rs ↦ exp (-Rs) / Rs) _ Rs :=
    (hasDerivAt_id' _).fun_neg.exp.fun_div (hasDerivAt_id' _) (by positivity)
  rw [hder.deriv]
  ring

/-- At positive proton distance Rs, with the closed forms of F₀ and F₂ inserted, the expression (Rs³/2)(F₂ − F₀/3) for the overlap of the two 1s orbitals equals (1 + Rs + Rs²/3)exp(−Rs). -/
theorem overlap_1s_from_closed_forms_of_f0_and_f2 (Rs : ℝ) (hRs : 0 < Rs) :
    Rs ^ 3 / 2 * ((2 + 2 * Rs + Rs ^ 2) * exp (-Rs) / Rs ^ 3 - exp (-Rs) / (3 * Rs)) = (1 + Rs + Rs ^ 2 / 3) * exp (-Rs) := by
  field_simp
  ring

end TwoEquivalentCentresWithOverlappingOrbitals
